import Mathlib

/-!
# Broadside radiation of a dipole on a dielectric half-space

A thin dipole lies in the plane interface between air (index 1) and a lossless, isotropic, nonmagnetic dielectric half-space of refractive index n > 0. Its broadside intensities are the far-field powers per unit solid angle along the two normals. The premise, obtained from Lorentz reciprocity, is that each intensity equals U₀ times the index of the observer's medium times τ². Here U₀ is the broadside intensity in unbounded air at the same frequency and current moment, and τ is the tangential electric field at the bare interface per unit field incident normally from the observer's side. The Fresnel formulas give τ = 2/(1 + n) from the air and τ = 2n/(1 + n) from the dielectric. In units of U₀, the intensities are thus 4/(1 + n)² in air and 4n³/(1 + n)² in the dielectric.
-/

open Real

namespace BroadsideRadiationOfADipoleOn

/-- For n > 0, the ratio of the broadside intensity in the dielectric, n·(2n/(1 + n))², to that in air, (2/(1 + n))², both in units of U₀, equals n³. -/
theorem broadside_intensity_ratio_eq_index_cubed (n : ℝ) (hn : 0 < n) :
    n * (2 * n / (1 + n)) ^ 2 / (2 / (1 + n)) ^ 2 = n ^ 3 := by
  field_simp

/-- For n > 0, the broadside intensity in the dielectric in units of U₀, 4n³/(1 + n)², has the derivative 4n²(n + 3)/(1 + n)³ with respect to the refractive index n. -/
theorem deriv_dielectric_broadside_intensity_wrt_index (n : ℝ) (hn : 0 < n) :
    deriv (fun n ↦ 4 * n ^ 3 / (1 + n) ^ 2) n = 4 * n ^ 2 * (n + 3) / (1 + n) ^ 3 := by
  have hder : HasDerivAt (fun n ↦ 4 * n ^ 3 / (1 + n) ^ 2) _ n :=
    (((hasDerivAt_id' _).fun_pow 3).const_mul 4).fun_div (((hasDerivAt_id' _).const_add 1).fun_pow 2) (by positivity)
  rw [hder.deriv]
  field_simp
  ring

end BroadsideRadiationOfADipoleOn
